import Mathlib

/-!
# Lateral spread of boron through a stagnant gas layer: calculus steps for the diffusion modes

Boron diffuses with constant coefficient DD through a stagnant gas layer of height dd above a wafer. Its steady density obeys Laplace's equation and vanishes at the top. A well at x < 0 emits the constant flux JJ; x is the lateral position relative to its edge. The whole surface takes up boron with flux k times the local density; K = k·dd/DD. Beside the well, modes decay as exp(−b·x), where β = b·dd solves β·cot β = −K, equivalently β + arctan(β/K) = nπ (n = 1, 2, …). The variables y and t stand for β. In the mode shape sin(y·(1−z)), z is the height in units of dd. In the linear density profile far inside the well, z is the height itself and kk is the uptake velocity k. In t + arctan(t/kk), kk is instead the dimensionless K.
-/

open Real

namespace LateralSpreadOfBoronThroughA

/-- For y > 0 with sin y ≠ 0, the slope of the mode shape sin(y·(1−z)) at the wafer z = 0, divided by its value sin y there, equals −y·cot y. -/
theorem mode_log_derivative_at_wafer (y : ℝ) (hy : 0 < y) (hne : sin y ≠ 0) :
    deriv (fun z ↦ sin (y * (1 - z))) 0 / sin y = (-y) * cos y / sin y := by
  have hder : HasDerivAt (fun z ↦ sin (y * (1 - z))) _ 0 :=
    (((hasDerivAt_id' _).const_sub 1).const_mul y).sin
  rw [hder.deriv]
  ring

/-- For y > 0 with sin y ≠ 0, the left side f(y) = y·cot y of the mode condition has the derivative −(y² + f(y)² − f(y))/y. -/
theorem deriv_y_cot_y_in_terms_of_itself (y : ℝ) (hy : 0 < y) (hne : sin y ≠ 0) :
    deriv (fun y ↦ y * cos y / sin y) y = (-(y ^ 2 + (y * cos y / sin y) ^ 2 - y * cos y / sin y)) / y := by
  have hder : HasDerivAt (fun y ↦ y * cos y / sin y) _ y :=
    ((hasDerivAt_id' _).fun_mul (hasDerivAt_id' _).cos).fun_div (hasDerivAt_id' _).sin hne
  rw [hder.deriv]
  field_simp
  ring

/-- The normalized mode amplitudes 1 − exp(b·x)/2 over the well and exp(−b·x)/2 beside it have the same derivative with respect to x at the edge x = 0. -/
theorem mode_amplitude_slopes_match_at_well_edge (b : ℝ) (hb : 0 < b) :
    deriv (fun x ↦ 1 - exp (b * x) / 2) 0 = deriv (fun x ↦ exp ((-b) * x) / 2) 0 := by
  have hder1 : HasDerivAt (fun x ↦ 1 - exp (b * x) / 2) _ 0 :=
    (((hasDerivAt_id' _).const_mul b).exp.div_const 2).const_sub 1
  have hder2 : HasDerivAt (fun x ↦ exp ((-b) * x) / 2) _ 0 :=
    ((hasDerivAt_id' _).const_mul (-b)).exp.div_const 2
  rw [hder1.deriv, hder2.deriv]
  ring

/-- For the linear density profile c(z) = JJ·(dd − z)/(DD·(1 + kk·dd/DD)), DD times dc/dz at any height z > 0 equals the surface uptake kk·c(0) minus the emitted flux JJ. -/
theorem linear_profile_flux_balances_uptake_and_emission (z dd kk DD JJ : ℝ) (hz : 0 < z) (hdd : 0 < dd) (hkk : 0 < kk) (hDD : 0 < DD)
    (hJJ : 0 < JJ) :
    DD * deriv (fun z ↦ JJ * (dd - z) / (DD * (1 + kk * dd / DD))) z = kk * JJ * dd / (DD * (1 + kk * dd / DD)) - JJ := by
  have hder : HasDerivAt (fun z ↦ JJ * (dd - z) / (DD * (1 + kk * dd / DD))) _ z :=
    (((hasDerivAt_id' _).const_sub dd).const_mul JJ).div_const (DD * (1 + kk * dd / DD))
  rw [hder.deriv]
  field_simp
  ring

/-- For t > 0 and dimensionless uptake strength kk > 0, the left side t + arctan(t/kk) of the mode condition has the derivative 1 + kk/(kk² + t²) with respect to t. -/
theorem deriv_arctan_form_of_mode_condition (t kk : ℝ) (ht : 0 < t) (hkk : 0 < kk) :
    deriv (fun t ↦ t + arctan (t / kk)) t = 1 + kk / (kk ^ 2 + t ^ 2) := by
  have hder : HasDerivAt (fun t ↦ t + arctan (t / kk)) _ t :=
    (hasDerivAt_id' _).fun_add ((hasDerivAt_id' _).div_const kk).arctan
  rw [hder.deriv]
  field_simp

end LateralSpreadOfBoronThroughA
